import Mathlib

/-!
# Stress-tensor and magnetisation correlators at scale-invariant fixed points

A scale-invariant Euclidean field theory has a symmetric conserved stress tensor T with trace Θ. In two dimensions, with z = x₁+ix₂, rotations and scaling give ⟨T_zz T_zz⟩ = c₁/z⁴ and ⟨T_zz Θ⟩ = c2/(z³z̄), and conservation reads ∂_z̄ T_zz + ¼∂_z Θ = 0. The variables zz and zb stand for z and z̄, treated as independent positive reals. In Fourier space, ⟨T_μν T_ρλ⟩ = w(|q|)P_μνP_ρλ up to contact terms, with P_μν = q²δ_μν−q_μq_ν; qq is the wavenumber |q|, and c0 is the coefficient of 1/q² in w.

At an assumed three-dimensional dipolar fixed point, the magnetisation is divergence-free with scaling dimension Δ = (1+et)/2, where et is the anomalous dimension η. Its correlator at separation x is proportional to (δ_μν−κx_μx_ν/x²)/|x|^(2Δ). Zero divergence gives κ = −2Δ/(2−2Δ), and the correlations along and across x have ratio 1−κ.
-/

open Real

namespace StressTensorAndMagnetisationCorrelatorsAt

/-- For positive z, z̄ and c2, one quarter of the z-derivative of ⟨T_zz Θ⟩ = c2/(z³z̄) at fixed z̄ equals −3c2/(4z⁴z̄). The other term of the conservation law, the z̄-derivative of c₁/z⁴, is entered as 0. -/
theorem quarter_z_derivative_of_stress_trace_correlator (zz zb c2 : ℝ) (hzz : 0 < zz) (hzb : 0 < zb) (hc2 : 0 < c2) :
    0 + deriv (fun zz ↦ c2 / (zz ^ 3 * zb)) zz / 4 = (-3) * c2 / (4 * zz ^ 4 * zb) := by
  have hder : HasDerivAt (fun zz ↦ c2 / (zz ^ 3 * zb)) _ zz :=
    (hasDerivAt_const _ c2).fun_div (((hasDerivAt_id' _).fun_pow 3).mul_const zb) (by positivity)
  rw [hder.deriv]
  field_simp
  ring

/-- For positive |q| and c0, the term c0/q² of the kernel function w satisfies |q| d(c0/q²)/d|q| = −2c0/q². -/
theorem inverse_square_kernel_term_has_scaling_degree_minus_two (qq c0 : ℝ) (hqq : 0 < qq) (hc0 : 0 < c0) :
    qq * deriv (fun qq ↦ c0 / qq ^ 2) qq = (-2) * c0 / qq ^ 2 := by
  have hder : HasDerivAt (fun qq ↦ c0 / qq ^ 2) _ qq :=
    (hasDerivAt_const _ c0).fun_div ((hasDerivAt_id' _).fun_pow 2) (by positivity)
  rw [hder.deriv]
  field_simp
  ring

/-- For η > 0, η ≠ 1 and Δ = (1+η)/2, the expression 1 + 2Δ/(2−2Δ) for the ratio of the magnetisation correlations along and across the separation equals 2/(1−η). -/
theorem parallel_to_perpendicular_correlation_ratio_in_terms_of_eta (et : ℝ) (het : 0 < et) (hne : 2 - 2 * ((1 + et) / 2) ≠ 0) (hne1 : 1 - et ≠ 0) :
    1 + 2 * ((1 + et) / 2) / (2 - 2 * ((1 + et) / 2)) = 2 / (1 - et) := by
  grind

end StressTensorAndMagnetisationCorrelatorsAt
